import Mathlib

/-!
# Occupation of a lithium donor in silicon with inverted valley-orbit order

A lithium donor in silicon is modelled as either ionised, with one internal state, or neutral, with one bound electron in a 1s manifold of twelve states. The order of the manifold is assumed to be inverted: a fivefold orbital level at energy E₀ lies lowest, and a singlet lies higher by D > 0. Each orbital state has two spin states. The donor is in equilibrium with a reservoir at temperature T and electron chemical potential μ, and k is the Boltzmann constant. The symbol m stands for (μ − E₀)/(kT) and d for D/(kT). The grand sum of one donor, with the ionised state given weight 1, is 1 + 10 exp(m) + 2 exp(m − d).
-/

open Real

namespace OccupationOfALithiumDonorIn

/-- For positive m and d, the derivative of the logarithm of the donor's grand sum with respect to m, at fixed d, equals the occupation formula 1/(1 + exp(−m)/g) with the effective degeneracy g = 2(5 + exp(−d)). -/
theorem deriv_log_grand_sum_eq_donor_occupation (m d : ℝ) (hm : 0 < m) (hd : 0 < d) :
    deriv (fun m ↦ log (1 + 10 * exp m + 2 * exp (m - d))) m = 1 / (1 + exp (-m) / (2 * (5 + exp (-d)))) := by
  have hder : HasDerivAt (fun m ↦ log (1 + 10 * exp m + 2 * exp (m - d))) _ m :=
    ((((hasDerivAt_id' _).exp.const_mul 10).const_add 1).fun_add (((hasDerivAt_id' _).sub_const d).exp.const_mul 2)).log (by positivity)
  rw [hder.deriv]
  simp only [Real.exp_add, Real.exp_sub, Real.exp_neg]
  field_simp
  ring

/-- The degeneracy prefactor referred to the singlet energy, 2(1 + 5 exp(d)), multiplied by the Boltzmann factor exp(−d), equals the prefactor referred to the fivefold level, 2(5 + exp(−d)). -/
theorem degeneracy_singlet_reference_eq_fivefold_reference (d : ℝ) (hd : 0 < d) :
    2 * (1 + 5 * exp d) * exp (-d) = 2 * (5 + exp (-d)) := by
  simp only [Real.exp_add, Real.exp_sub, Real.exp_neg]
  field_simp
  ring

end OccupationOfALithiumDonorIn
